import Mathlib

/-!
# Guiding-centre metric of an anisotropic band with a Gaussian interaction

Electrons in a plane, with band masses m_x, m_y, in a perpendicular field B, interact through U·exp[−r²/(2ss²)], projected onto the lowest Landau level. Here aa = √(m_y/m_x), ll = √(ħ/(eB)) is the magnetic length, us = ss² + aa·ll² and ws = ss² + ll²/aa. At wave vector (qx, qy), the potential's Fourier transform is proportional to exp[−ss²(qx²+qy²)/2], and each electron contributes a form factor exp[−ll²(aa·qx²+qy²/aa)/4].

Rotations by angle th with metric parameter ga preserve x²/ga + ga·y² for a pair's guiding-centre separation (x, y), and ga·qx² + qy²/ga for wave vectors. The projected interaction is isotropic for ga = g = √(us/ws).

In the kinetic-energy theorem alone, with Landau gauge A = (0, Bx, 0), X = (x₁+x₂)/2 and x = x₁−x₂ are the pair's centre-of-mass and relative coordinates, and ħ·qx = p₁y+p₂y and ħ·qy = (p₁y−p₂y)/2 its total and relative y momenta.
-/

open Real

namespace GuidingCentreMetricOfAnAnisotropic

/-- The exponents of the potential's Fourier transform and of the two form factors, taken without their minus signs, add up to (us·qx² + ws·qy²)/2, with us and ws written out. -/
theorem potential_and_form_factor_exponents_add (qx qy aa ll ss : ℝ) (haa : 0 < aa) (hll : 0 < ll) (hss : 0 < ss) :
    ss ^ 2 * (qx ^ 2 + qy ^ 2) / 2 + 2 * ll ^ 2 * (aa * qx ^ 2 + qy ^ 2 / aa) / 4 = ((ss ^ 2 + aa * ll ^ 2) * qx ^ 2 + (ss ^ 2 + ll ^ 2 / aa) * qy ^ 2) / 2 := by
  ring

/-- For real x and y, the scalar product of (qx, qy) with the rotated separation equals that of the unrotated separation with the wave vector q′ = (qx·cos th − qy·sin th/ga, ga·qx·sin th + qy·cos th). -/
theorem rotation_transfers_from_separation_to_wave_vector (x y qx qy th ga : ℝ) (hga : 0 < ga) :
    qx * (x * cos th + ga * y * sin th) + qy * (y * cos th - x * sin th / ga) = (qx * cos th - qy * sin th / ga) * x + (ga * qx * sin th + qy * cos th) * y := by
  ring

/-- For the rotated wave vector q′ = (qx·cos th − qy·sin th/ga, ga·qx·sin th + qy·cos th), the derivative of us·q′x² + ws·q′y² with respect to th at th = 0 is 2·qx·qy·(ws·ga − us/ga). -/
theorem deriv_of_rotated_quadratic_form_at_zero_angle (qx qy ga us ws : ℝ) (hga : 0 < ga) (hus : 0 < us) (hws : 0 < ws) :
    deriv (fun th ↦ us * (qx * cos th - qy * sin th / ga) ^ 2 + ws * (ga * qx * sin th + qy * cos th) ^ 2) 0 = 2 * qx * qy * (ws * ga - us / ga) := by
  have hder : HasDerivAt (fun th ↦ us * (qx * cos th - qy * sin th / ga) ^ 2 + ws * (ga * qx * sin th + qy * cos th) ^ 2) _ 0 :=
    (((((hasDerivAt_id' _).cos.const_mul qx).fun_sub (((hasDerivAt_id' _).sin.const_mul qy).div_const ga)).fun_pow 2).const_mul us).fun_add (((((hasDerivAt_id' _).sin.const_mul (ga * qx)).fun_add ((hasDerivAt_id' _).cos.const_mul qy)).fun_pow 2).const_mul ws)
  rw [hder.deriv]
  simp
  ring

/-- The kinetic energy of two electrons along y in the Landau gauge, in units of ħ²/m_y and with momenta treated as real numbers, is the sum of a centre-of-mass term and a relative term. Here ħ·qx is the total and ħ·qy the relative momentum, both along y. -/
theorem pair_y_kinetic_energy_separates (x X qx qy ll : ℝ) (hll : 0 < ll) :
    ((qx / 2 + qy + (X + x / 2) / ll ^ 2) ^ 2 + (qx / 2 - qy + (X - x / 2) / ll ^ 2) ^ 2) / 2 = (qx + 2 * X / ll ^ 2) ^ 2 / 4 + (qy + x / (2 * ll ^ 2)) ^ 2 := by
  ring

/-- The product us·ws, with both factors written out, equals ll⁴ + ss²·ll²·(aa + 1/aa) + ss⁴. -/
theorem product_of_exponent_coefficients_expanded (aa ll ss : ℝ) (haa : 0 < aa) (hll : 0 < ll) (hss : 0 < ss) :
    (ss ^ 2 + aa * ll ^ 2) * (ss ^ 2 + ll ^ 2 / aa) = ll ^ 4 + ss ^ 2 * ll ^ 2 * (aa + 1 / aa) + ss ^ 4 := by
  field_simp
  ring

/-- The ratio us/ws = g², with us and ws written out, equals (1 − λ) + λ·aa², the mean of 1 and aa² with weight λ = 1/(1 + aa·ss²/ll²) on aa². -/
theorem squared_metric_parameter_is_weighted_mean (aa ll ss : ℝ) (haa : 0 < aa) (hll : 0 < ll) (hss : 0 < ss) :
    (aa * ll ^ 2 + ss ^ 2) / (ll ^ 2 / aa + ss ^ 2) = 1 - 1 / (1 + aa * ss ^ 2 / ll ^ 2) + aa ^ 2 / (1 + aa * ss ^ 2 / ll ^ 2) := by
  field_simp
  ring

end GuidingCentreMetricOfAnAnisotropic
